import Mathlib

/-!
# Ion flux and ion energy in a dual-frequency capacitive discharge

Two voltage drives with angular frequencies wl (low) and wh (high) and voltage amplitudes vl and vh act on one capacitive discharge with two equal electrodes. In the model, the ion flux at an electrode is proportional to wl²·vl + wh²·vh, and the mean energy that ions gain in the sheath is proportional to vl + vh. Neither constant of proportionality depends on the voltages, so both drop out of logarithmic derivatives.

The voltage ratio is r = vl/vh and the frequency ratio is rho = wh/wl. Dr is the determinant of the matrix of logarithmic responses, with rows for flux and energy and columns for vh and vl. It equals 1 − r/(rho² + r) − 1/(1 + r), where the two subtracted terms are the logarithmic sensitivities of the flux to vl and of the energy to vh.
-/

open Real

namespace IonFluxAndIonEnergyIn

/-- The logarithmic derivative of the ion flux with respect to the logarithm of the low-frequency voltage is r/(rho² + r), with r = vl/vh and rho = wh/wl. -/
theorem flux_sensitivity_to_low_voltage (wl wh vl vh : ℝ) (hwl : 0 < wl) (hwh : 0 < wh) (hvl : 0 < vl) (hvh : 0 < vh) :
    vl * deriv (fun vl ↦ log (wl ^ 2 * vl + wh ^ 2 * vh)) vl = vl / vh / ((wh / wl) ^ 2 + vl / vh) := by
  have hder : HasDerivAt (fun vl ↦ log (wl ^ 2 * vl + wh ^ 2 * vh)) _ vl :=
    (((hasDerivAt_id' _).const_mul (wl ^ 2)).add_const (wh ^ 2 * vh)).log (by positivity)
  rw [hder.deriv]
  field_simp
  ring

/-- The logarithmic derivative of the mean ion energy with respect to the logarithm of the high-frequency voltage is 1/(1 + r), with r = vl/vh. -/
theorem energy_sensitivity_to_high_voltage (vl vh : ℝ) (hvl : 0 < vl) (hvh : 0 < vh) :
    vh * deriv (fun vh ↦ log (vl + vh)) vh = 1 / (1 + vl / vh) := by
  have hder : HasDerivAt (fun vh ↦ log (vl + vh)) _ vh :=
    ((hasDerivAt_id' _).const_add vl).log (by positivity)
  rw [hder.deriv]
  field_simp
  ring

/-- The determinant of the logarithmic response matrix equals (rho² − 1)/(1 + rho² + r + rho²/r). -/
theorem response_determinant_closed_form (r rho Dr : ℝ) (hr : 0 < r) (hrho : 0 < rho)
    (eDr : Dr = 1 - r / (rho ^ 2 + r) - 1 / (1 + r)) :
    Dr = (rho ^ 2 - 1) / (1 + rho ^ 2 + r + rho ^ 2 / r) := by
  subst eDr
  field_simp
  ring

/-- The derivative of the response determinant with respect to the voltage ratio r, at fixed rho, is zero where r equals the frequency ratio rho. -/
theorem response_determinant_stationary_at_frequency_ratio (rho : ℝ) (hrho : 0 < rho) :
    deriv (fun r ↦ 1 - r / (rho ^ 2 + r) - 1 / (1 + r)) rho = 0 := by
  have hder : HasDerivAt (fun r ↦ 1 - r / (rho ^ 2 + r) - 1 / (1 + r)) _ rho :=
    (((hasDerivAt_id' _).fun_div ((hasDerivAt_id' _).const_add (rho ^ 2)) (by positivity)).const_sub 1).fun_sub ((hasDerivAt_const _ 1).fun_div ((hasDerivAt_id' _).const_add 1) (by positivity))
  rw [hder.deriv]
  field_simp
  ring

/-- When the voltage ratio equals the frequency ratio rho, the response determinant is (rho − 1)/(rho + 1). -/
theorem response_determinant_at_frequency_ratio (rho : ℝ) (hrho : 0 < rho) :
    1 - rho / (rho ^ 2 + rho) - 1 / (1 + rho) = (rho - 1) / (rho + 1) := by
  field_simp
  ring

end IonFluxAndIonEnergyIn
